import Mathlib

/-!
# Parasitic bipolar feedback in a floating-body silicon-on-insulator transistor

In a floating-body n-channel transistor in steady state, a fixed channel current Ich and a bipolar electron current IC are multiplied at the drain by the same factor Mm = 1/(1 − t). Here t = (V/BV)ⁿ, with V the drain–body reverse voltage, BV the breakdown voltage without feedback and n a positive exponent. All generated holes form the base current of a parasitic npn transistor with constant gain b, so IC = b(Mm − 1)(Ich + IC). For loop gain b(Mm − 1) below 1, the drain current is ID = Mm·Ich/(1 − b(Mm − 1)).

Electrons diffuse and recombine in a field-free base of length Ls, with diffusion length lam. At distance z from the source edge, their excess density relative to its value at that edge is sinh((Ls − z)/lam)/sinh(Ls/lam), which vanishes at the drain edge z = Ls.
-/

open Real

namespace ParasiticBipolarFeedbackInAFloating

/-- For positive b and Mm, and loop gain g = b(Mm − 1) different from 1, the feedback factor 1/(1 − g) minus one equals g/(1 − g). -/
theorem feedback_factor_minus_one (b Mm : ℝ) (hb : 0 < b) (hMm : 0 < Mm) (hne : 1 - b * (Mm - 1) ≠ 0) :
    1 / (1 - b * (Mm - 1)) - 1 = b * (Mm - 1) / (1 - b * (Mm - 1)) := by
  field_simp
  ring

/-- With the multiplication factor Mm = 1/(1 − t) inserted, the expression Mm/(1 − b(Mm − 1)) for the current enhancement ID/Ich equals 1/(1 − (1 + b)t). This holds for positive b and t and nonzero denominators. -/
theorem current_enhancement_from_multiplication_law (b t : ℝ) (hb : 0 < b) (ht : 0 < t) (hne : 1 - b * (1 / (1 - t) - 1) ≠ 0)
    (hne1 : 1 - t ≠ 0) (hne2 : 1 - (1 + b) * t ≠ 0) :
    1 / (1 - t) / (1 - b * (1 / (1 - t) - 1)) = 1 / (1 - (1 + b) * t) := by
  field_simp
  ring

/-- For positive base length Ls and diffusion length lam, minus the derivative with respect to z of the relative excess electron density, taken at the drain edge z = Ls, equals 1/(lam·sinh(Ls/lam)). -/
theorem electron_density_gradient_at_drain_edge (Ls lam : ℝ) (hLs : 0 < Ls) (hlam : 0 < lam) :
    -deriv (fun z ↦ sinh ((Ls - z) / lam) / sinh (Ls / lam)) Ls = 1 / (lam * sinh (Ls / lam)) := by
  have hder : HasDerivAt (fun z ↦ sinh ((Ls - z) / lam) / sinh (Ls / lam)) _ Ls :=
    (((hasDerivAt_id' _).const_sub Ls).div_const lam).sinh.div_const (sinh (Ls / lam))
  rw [hder.deriv]
  simp
  ring

end ParasiticBipolarFeedbackInAFloating
